import Mathlib

/-!
# Kotani moments of one and five electrons in t₂g orbitals

Independent octahedral ions with one (d¹) or five (low-spin d⁵) electrons confined to t₂g orbitals are in thermal equilibrium at temperature T, with spin g factor 2. Spin–orbit coupling, with one-electron constant ζ > 0, splits their ²T₂g term into a quartet and a doublet 3ζ/2 apart. The quartet is lower for d¹, the doublet for d⁵. The dimensionless effective moment μ_eff is defined through the zero-field molar susceptibility χ = N_A μ₀ μ_B² μ_eff²/(3k_BT).

In the theorems x = ζ/(k_BT), so exp(−3x/2) is the Boltzmann factor of an upper state relative to a lower one. Kone and Kfive are Kotani's expressions for μ_eff² of d¹ and low-spin d⁵. rho is the term subtracted from the ground-doublet value of μ_eff² for d⁵ to account for thermal population of the quartet. These three expressions enter as hypotheses; the theorems are algebraic identities.
-/

open Real

namespace KotaniMomentsOfOneAndFive

/-- For x > 0, the Van Vleck average for μ_eff² of d¹, 3[16/(3x) + (2 − 16/(3x)) exp(−3x/2)] / (4 + 2 exp(−3x/2)), equals Kotani's expression Kone = [8 + (3x − 8) exp(−3x/2)] / [x(2 + exp(−3x/2))]. -/
theorem d1_van_vleck_average_eq_kotani_formula (x Kone : ℝ) (hx : 0 < x)
    (eKone : Kone = (8 + (3 * x - 8) * exp ((-3) * x / 2)) / (x * (2 + exp ((-3) * x / 2)))) :
    3 * (16 / (3 * x) + (2 - 16 / (3 * x)) * exp ((-3) * x / 2)) / (4 + 2 * exp ((-3) * x / 2)) = Kone := by
  subst eKone
  field_simp
  ring

/-- For x > 0, Kotani's expression Kfive for μ_eff² of low-spin d⁵ equals the Curie term 3, plus the doublet–quartet mixing term 8/x, minus the population term rho = (6x + 24) exp(−3x/2) / [x(1 + 2 exp(−3x/2))]. -/
theorem d5_kotani_formula_eq_curie_plus_mixing_minus_population (x Kfive rho : ℝ) (hx : 0 < x)
    (eKfive : Kfive = (3 * x + 8 - 8 * exp ((-3) * x / 2)) / (x * (1 + 2 * exp ((-3) * x / 2))))
    (erho : rho = (6 * x + 24) * exp ((-3) * x / 2) / (x * (1 + 2 * exp ((-3) * x / 2)))) :
    Kfive = 3 + 8 / x - rho := by
  subst erho eKfive
  field_simp
  ring

end KotaniMomentsOfOneAndFive
